import Mathlib

/-!
# Hard–soft acid–base double exchange in the quadratic charge-transfer model

In the quadratic charge-transfer model, a fragment gaining n electrons has energy Eref + m·n + eta·n²/2, with chemical potential m and hardness eta (the full second derivative); Eion and Eaff are its ionisation energy and electron affinity. An acid (chemical potential m1, hardness x) takes n electrons from a base (m2, y). Their energies add; Epair is the sum minus both reference energies. The transfer minimises Epair, giving the charge-transfer energy −d²/(2(x+y)), where d = m2 − m1.

In the double exchange AhBs + AsBh → AhBh + AsBs, the hard and soft acids Ah, As have hardnesses xh, xs, and the bases Bh, Bs have yh, ys. The pairs do not interact and share one d. dEsym is the reaction energy, products minus reactants, and prodsym is the product of the four pairs' hardness sums. All hardnesses are positive.
-/

open Real

namespace HardSoftAcidBaseDoubleExchange

/-- For a fragment with quadratic energy, the chemical potential is minus the mean of the ionisation energy and the electron affinity. -/
theorem chemical_potential_eq_neg_mean_of_ionisation_energy_and_affinity (m Eref eta Eaff Eion : ℝ) (heta : 0 < eta)
    (eEaff : Eaff = Eref + m * 0 + eta * 0 ^ 2 / 2 - (Eref + m * 1 + eta * 1 ^ 2 / 2))
    (eEion : Eion = Eref + m * (-1) + eta * (-1) ^ 2 / 2 - (Eref + m * 0 + eta * 0 ^ 2 / 2)) :
    (-(Eion + Eaff)) / 2 = m := by
  subst eEion eEaff
  ring

/-- For a fragment with quadratic energy, the hardness is the ionisation energy minus the electron affinity. -/
theorem hardness_eq_ionisation_energy_sub_affinity (m Eref eta Eaff Eion : ℝ) (heta : 0 < eta)
    (eEaff : Eaff = Eref + m * 0 + eta * 0 ^ 2 / 2 - (Eref + m * 1 + eta * 1 ^ 2 / 2))
    (eEion : Eion = Eref + m * (-1) + eta * (-1) ^ 2 / 2 - (Eref + m * 0 + eta * 0 ^ 2 / 2)) :
    Eion - Eaff = eta := by
  subst eEion eEaff
  ring

/-- The energy of an acid–base pair, measured from the separated fragments, equals (x+y)/2 times the squared deviation of the transfer n from (m2 − m1)/(x+y), minus (m2 − m1)²/(2(x+y)). -/
theorem pair_energy_completed_square (n m1 m2 x y Epair : ℝ) (hx : 0 < x) (hy : 0 < y)
    (eEpair : Epair = m1 * n + x * n ^ 2 / 2 + m2 * (-n) + y * (-n) ^ 2 / 2) :
    Epair = (x + y) * (n - (m2 - m1) / (x + y)) ^ 2 / 2 - (m2 - m1) ^ 2 / (2 * (x + y)) := by
  subst eEpair
  field_simp
  ring

/-- At the transfer n = (m2 − m1)/(x+y), the pair energy measured from the separated fragments is −(m2 − m1)²/(2(x+y)). -/
theorem pair_energy_at_optimal_transfer (m1 m2 x y : ℝ) (hx : 0 < x) (hy : 0 < y) :
    m1 * ((m2 - m1) / (x + y)) + x * ((m2 - m1) / (x + y)) ^ 2 / 2 + m2 * (-((m2 - m1) / (x + y))) + y * (-((m2 - m1) / (x + y))) ^ 2 / 2 = (-(m2 - m1) ^ 2) / (2 * (x + y)) := by
  field_simp
  ring

/-- After the acid gains n = (m2 − m1)/(x+y) electrons, its chemical potential m1 + x·n equals the weighted mean (y·m1 + x·m2)/(x+y). -/
theorem acid_chemical_potential_after_transfer (m1 m2 x y : ℝ) (hx : 0 < x) (hy : 0 < y) :
    m1 + x * (m2 - m1) / (x + y) = (y * m1 + x * m2) / (x + y) := by
  field_simp
  ring

/-- After the base loses n = (m2 − m1)/(x+y) electrons, its chemical potential m2 − y·n equals the same weighted mean (y·m1 + x·m2)/(x+y). -/
theorem base_chemical_potential_after_transfer (m1 m2 x y : ℝ) (hx : 0 < x) (hy : 0 < y) :
    m2 - y * (m2 - m1) / (x + y) = (y * m1 + x * m2) / (x + y) := by
  field_simp
  ring

/-- The product of the hardness sums of the two mixed pairs, minus that of the hard–hard and soft–soft pairs, equals the hardness difference of the acids times that of the bases. -/
theorem mixed_sub_matched_hardness_sum_products (xh xs yh ys : ℝ) (hxh : 0 < xh) (hxs : 0 < xs) (hyh : 0 < yh) (hys : 0 < ys) :
    (xh + ys) * (xs + yh) - (xh + yh) * (xs + ys) = (xh - xs) * (yh - ys) := by
  ring

/-- The charge-transfer energies of the hard–hard and soft–soft pairs minus those of the mixed pairs equal −d²/2 times the acids' hardness difference, the bases' hardness difference and the sum of all four hardnesses, divided by the product of the four pairs' hardness sums. -/
theorem double_exchange_energy_closed_form (d xh xs yh ys dEsym prodsym : ℝ) (hd : 0 < d) (hxh : 0 < xh) (hxs : 0 < xs)
    (hyh : 0 < yh) (hys : 0 < ys)
    (edEsym : dEsym = (-d ^ 2) / (2 * (xh + yh)) + (-d ^ 2) / (2 * (xs + ys)) - (-d ^ 2) / (2 * (xh + ys)) - (-d ^ 2) / (2 * (xs + yh)))
    (eprodsym : prodsym = (xh + yh) * (xh + ys) * (xs + yh) * (xs + ys)) :
    dEsym = (-(d ^ 2 / 2)) * (xh - xs) * (yh - ys) * (xh + xs + yh + ys) / prodsym := by
  subst eprodsym edEsym
  field_simp
  ring

/-- Here xh, xs, yh, ys stand for half the second derivatives of the fragment energies. In this convention the exchange energy has the same closed form, with prefactor −d²/4 in place of −d²/2. -/
theorem double_exchange_energy_in_half_hardness_convention (d xh xs yh ys prodsym : ℝ) (hd : 0 < d) (hxh : 0 < xh) (hxs : 0 < xs) (hyh : 0 < yh)
    (hys : 0 < ys) (eprodsym : prodsym = (xh + yh) * (xh + ys) * (xs + yh) * (xs + ys)) :
    (-d ^ 2) / (2 * (2 * xh + 2 * yh)) + (-d ^ 2) / (2 * (2 * xs + 2 * ys)) - (-d ^ 2) / (2 * (2 * xh + 2 * ys)) - (-d ^ 2) / (2 * (2 * xs + 2 * yh)) = (-(d ^ 2 / 4)) * (xh - xs) * (yh - ys) * (xh + xs + yh + ys) / prodsym := by
  subst eprodsym
  field_simp
  ring

/-- When the hard acid swaps the soft base for the hard base, its pair's charge-transfer energy changes by d²(yh − ys)/(2(xh+yh)(xh+ys)). -/
theorem energy_change_of_hard_acid_taking_hard_base (d xh yh ys : ℝ) (hd : 0 < d) (hxh : 0 < xh) (hyh : 0 < yh) (hys : 0 < ys) :
    (-d ^ 2) / (2 * (xh + yh)) - (-d ^ 2) / (2 * (xh + ys)) = d ^ 2 * (yh - ys) / (2 * (xh + yh) * (xh + ys)) := by
  field_simp
  ring

/-- When the soft acid swaps the hard base for the soft base, its pair's charge-transfer energy changes by −d²(yh − ys)/(2(xs+yh)(xs+ys)). -/
theorem energy_change_of_soft_acid_taking_soft_base (d xs yh ys : ℝ) (hd : 0 < d) (hxs : 0 < xs) (hyh : 0 < yh) (hys : 0 < ys) :
    (-d ^ 2) / (2 * (xs + ys)) - (-d ^ 2) / (2 * (xs + yh)) = (-d ^ 2) * (yh - ys) / (2 * (xs + yh) * (xs + ys)) := by
  field_simp
  ring

/-- At fixed chemical potential difference d and base hardness y, the derivative of the charge-transfer energy with respect to the acid hardness x is d²/(2(x+y)²). -/
theorem charge_transfer_energy_deriv_wrt_acid_hardness (x y d : ℝ) (hx : 0 < x) (hy : 0 < y) (hd : 0 < d) :
    deriv (fun x ↦ (-d ^ 2) / (2 * (x + y))) x = d ^ 2 / (2 * (x + y) ^ 2) := by
  have hder : HasDerivAt (fun x ↦ (-d ^ 2) / (2 * (x + y))) _ x :=
    (hasDerivAt_const _ (-d ^ 2)).fun_div (((hasDerivAt_id' _).add_const y).const_mul 2) (by positivity)
  rw [hder.deriv]
  field_simp
  ring

end HardSoftAcidBaseDoubleExchange
